import Mathlib

/-!
# Cubic anisotropy from the stiffnesses of three solid-melt interfaces

A cubic crystal coexists with its melt. The interfacial free energy per area, for unit normal (n₁, n₂, n₃) along the cube axes, is assumed to be γ = γ₀[1 + e1(S − 3/5) + e2(3S + 66P − 17/7)], with S = n₁⁴ + n₂⁴ + n₃⁴ and P = n₁²n₂²n₃². Here γ₀ is the average of γ over all orientations, and e1 and e2 are the anisotropy parameters. The stiffness of a ribbon-shaped interface is γ plus its second derivative with respect to the tilt angle of the normal towards the ribbon's long axis. GA, GB and GC are stiffnesses divided by γ₀: GA for face (100) with long axis [010], GB for face (110) with long axis [1̄10] or equivalently [11̄0], and GC for face (110) with long axis [001]. Their expressions in e1 and e2 enter as hypotheses.
-/

open Real

namespace CubicAnisotropyFromTheStiffnessesOf

/-- The anisotropy parameter e1 equals five times the stiffness difference GB − GA minus three times the difference GC − GA, all divided by 33. -/
theorem anisotropy_e1_from_three_stiffnesses (e1 e2 GA GB GC : ℝ) (eGA : GA = 1 - 18 * e1 / 5 - 80 * e2 / 7)
    (eGB : GB = 1 + 39 * e1 / 10 + 155 * e2 / 14)
    (eGC : GC = 1 - 21 * e1 / 10 + 365 * e2 / 14) :
    (5 * (GB - GA) - 3 * (GC - GA)) / 33 = e1 := by
  subst eGC eGB eGA
  ring

/-- The anisotropy parameter e2 equals five times the stiffness difference GC − GA minus the difference GB − GA, all divided by 165. -/
theorem anisotropy_e2_from_three_stiffnesses (e1 e2 GA GB GC : ℝ) (eGA : GA = 1 - 18 * e1 / 5 - 80 * e2 / 7)
    (eGB : GB = 1 + 39 * e1 / 10 + 155 * e2 / 14)
    (eGC : GC = 1 - 21 * e1 / 10 + 365 * e2 / 14) :
    (5 * (GC - GA) - (GB - GA)) / 165 = e2 := by
  subst eGC eGB eGA
  ring

end CubicAnisotropyFromTheStiffnessesOf
